import Mathlib

/-!
# Trident pair creation in a constant crossed field: phase mismatches and the exponent

An electron in a constant crossed field emits a photon, which creates an electron–positron pair. Units are ħ = c = m = 1; χ is the incident electron's quantum nonlinearity parameter. A particle of mass μ (1 or 0), light-front momentum fraction x and kinetic transverse momentum π has phase rate (μ² + π²)/(2χx) per unit field-supplied transverse momentum. Fractions and transverse momenta are conserved at each vertex.

The incident electron has fraction 1, the photon d, the scattered electron 1 − d, the created electron z·d and the positron (1 − z)·d. Transverse momenta are taken along one direction: kap is the photon's, and w is the incident electron's at emission but the created electron's at pair creation. S is the exponent in the small-χ suppression factor exp(−S/χ); its form as an emission part plus a pair-creation part is assumed.
-/

open Real

namespace TridentPairCreationInAConstant

/-- At photon emission, 2χ times the final minus initial phase rate equals d/(1 − d) times 1 + (kap/d − w)², where w is the incident electron's transverse momentum. -/
theorem emission_mismatch_completed_square (d w kap : ℝ) (hd : 0 < d) (hne : 1 - d ≠ 0) :
    kap ^ 2 / d + (1 + (w - kap) ^ 2) / (1 - d) - (1 + w ^ 2) = d / (1 - d) * (1 + (kap / d - w) ^ 2) := by
  field_simp
  ring

/-- At pair creation, 2χ times the phase rate of the pair minus that of the photon equals (1 + (w − z·kap)²)/(d·z·(1 − z)), where w is the created electron's transverse momentum. -/
theorem pair_creation_mismatch_completed_square (d z w kap : ℝ) (hd : 0 < d) (hz : 0 < z) (hne : (1 - z) * d ≠ 0)
    (hne1 : d * z * (1 - z) ≠ 0) :
    (1 + w ^ 2) / (z * d) + (1 + (kap - w) ^ 2) / ((1 - z) * d) - kap ^ 2 / d = (1 + (w - z * kap) ^ 2) / (d * z * (1 - z)) := by
  grind

/-- If S is the sum of the emission part (2/3)·d/(1 − d) and the pair-creation part (2/3)/(d·z·(1 − z)), then S = (2/3)·(1/(1 − d) + 1/(z·d) + 1/((1 − z)·d) − 1). The three denominators are the light-front fractions of the three final particles. -/
theorem exponent_in_terms_of_final_fractions (d z S : ℝ) (hd : 0 < d) (hz : 0 < z) (hne : 1 - d ≠ 0) (hne1 : d * z * (1 - z) ≠ 0)
    (hne2 : (1 - z) * d ≠ 0) (eS : S = 2 / 3 * (d / (1 - d) + 1 / (d * z * (1 - z)))) :
    S = 2 / 3 * (1 / (1 - d) + 1 / (z * d) + 1 / ((1 - z) * d) - 1) := by
  subst eS
  grind

end TridentPairCreationInAConstant
